import Mathlib

/-!
# Magnetic and angular momentum compensation in a GdFeCo-type film

An amorphous GdFeCo-type film has two sublattices with antiparallel moments: T (Fe and Co) and R (Gd). No field is applied, and the T magnetisation has the fixed magnitude mt. The R magnetisation M_R follows a Curie law with constant C_R in the molecular field λ·mt + w·M_R, where λ and w are dimensionless coupling coefficients. Tt is the temperature, lc = λ·C_R and th = w·C_R; both products are temperatures. The g-factors of the T and R sublattices are gt and gr, and the angular momentum density of a sublattice is its magnetisation times ħ/(g·μ_B), with its own g. For the Landé factor of a single ion, Sx and Jx are the spin and total angular momentum quantum numbers, and the orbital one is Jx − Sx, as in an f shell that is half filled or more.
-/

open Real

namespace MagneticAndAngularMomentumCompensationIn

/-- The R magnetisation lc·mt/(Tt − th) satisfies the Curie law in the molecular field of both sublattices. -/
theorem r_magnetisation_solves_curie_law (lc th mt Tt : ℝ) (hlc : 0 < lc) (hth : 0 < th) (hmt : 0 < mt) (hTt : 0 < Tt)
    (hne : Tt - th ≠ 0) :
    lc * mt / (Tt - th) = (lc * mt + th * lc * mt / (Tt - th)) / Tt := by
  field_simp
  ring

/-- At the temperature th + lc, the net magnetisation divided by the T magnetisation is zero. -/
theorem net_magnetisation_zero_at_th_add_lc (lc th : ℝ) (hlc : 0 < lc) (hth : 0 < th) (hne : th + lc - th ≠ 0) :
    1 - lc / (th + lc - th) = 0 := by
  field_simp
  ring

/-- At the temperature th + lc·gt/gr, the net angular momentum density, in units of ħ/μ_B times the T magnetisation, is zero. -/
theorem net_angular_momentum_zero_at_th_add_lc_mul_gt_div_gr (lc th gt gr : ℝ) (hlc : 0 < lc) (hth : 0 < th) (hgt : 0 < gt) (hgr : 0 < gr)
    (hne : gr * (th + lc * gt / gr - th) ≠ 0) :
    1 / gt - lc / (gr * (th + lc * gt / gr - th)) = 0 := by
  field_simp
  ring

/-- When the orbital quantum number is Jx − Sx, the Landé formula with electron spin factor 2 reduces to 1 + Sx/Jx. -/
theorem lande_factor_eq_one_add_spin_div_total (Sx Jx : ℝ) (hSx : 0 < Sx) (hJx : 0 < Jx) :
    1 + (Jx * (Jx + 1) + Sx * (Sx + 1) - (Jx - Sx) * (Jx - Sx + 1)) / (2 * Jx * (Jx + 1)) = 1 + Sx / Jx := by
  field_simp
  ring

end MagneticAndAngularMomentumCompensationIn
